import Mathlib

/-!
# Two derivatives for the half-filled Hubbard model of a hydrogen chain

A hydrogen chain is modelled by the half-filled Hubbard ring with hopping t > 0 and on-site repulsion U > 0. Put u = U/(4t), and let n be a positive integer. The Lieb–Wu Bethe-ansatz equations are taken as given.

In the first theorem, a = nu, x is a difference of two rapidities or of a rapidity and the sine of a momentum, and 2·arctan(x/a) is the scattering phase.

Assuming bound pairs in the equivalent attractive chain, the infinite chain's ground-state energy per site is e = 4t·Σₙ (−1)ⁿ⁻¹⟨−(√(n²u² + cos²A) − nu)⟩, where ⟨·⟩ averages over the angle A. The double occupancy is d = (1/(4t))·∂e/∂u. In the second theorem, x = u, a = n and b = |cos A|, taken to be nonzero.
-/

open Real

namespace TwoDerivativesForTheHalfFilled

/-- For positive x and a, the derivative of the scattering phase 2·arctan(x/a) with respect to x, divided by 2π, equals the Lorentzian a/(π(x² + a²)). -/
theorem scattering_phase_deriv_div_two_pi_eq_lorentzian (x a : ℝ) (hx : 0 < x) (ha : 0 < a) :
    deriv (fun x ↦ 2 * arctan (x / a)) x / (2 * π) = a / (π * (x ^ 2 + a ^ 2)) := by
  have hder : HasDerivAt (fun x ↦ 2 * arctan (x / a)) _ x :=
    ((hasDerivAt_id' _).div_const a).arctan.const_mul 2
  rw [hder.deriv]
  field_simp
  ring

/-- For positive x, a and b, the expression −(√(a²x² + b²) − ax), which is averaged in a term of the energy series, has derivative a(1 − ax/√(a²x² + b²)) with respect to the coupling x. This is the corresponding expression in the series for the double occupancy. -/
theorem energy_series_term_deriv_wrt_coupling (x a b : ℝ) (hx : 0 < x) (ha : 0 < a) (hb : 0 < b) :
    deriv (fun x ↦ -(√(a ^ 2 * x ^ 2 + b ^ 2) - a * x)) x = a * (1 - a * x / √(a ^ 2 * x ^ 2 + b ^ 2)) := by
  have hder : HasDerivAt (fun x ↦ -(√(a ^ 2 * x ^ 2 + b ^ 2) - a * x)) _ x :=
    ((((((hasDerivAt_id' _).fun_pow 2).const_mul (a ^ 2)).add_const (b ^ 2)).sqrt (by positivity)).fun_sub ((hasDerivAt_id' _).const_mul a)).fun_neg
  rw [hder.deriv]
  ring

end TwoDerivativesForTheHalfFilled
